import Mathlib

/-!
# Vacancy diffusion coefficients of an hcp crystal from total jump rates

Dilute, independent vacancies diffuse in a uniform hexagonal close-packed crystal by unbiased jumps without memory. From each site a vacancy can make six jumps within the basal plane, all with the same rate w_A, and six jumps to the adjacent layers, all with the same rate w_B. The diffusion coefficients are then D_a = ax²(3w_A + w_B)/2 within the basal plane and D_c = 3cx²w_B/4 along the c axis. These two formulas are taken as given here.

ax is the nearest-neighbour distance within a basal plane, and cx is the height of the hexagonal cell, which spans two layer spacings. GA = 6w_A is the total rate of the six in-plane jumps, and GB = 6w_B is the total rate of the six jumps to adjacent layers.
-/

open Real

namespace VacancyDiffusionCoefficientsOfAnHcp

/-- With GA/6 and GB/6 as the rates of the single jumps, the diffusion coefficient within the basal plane equals ax²(3GA + GB)/12. -/
theorem basal_diffusion_coefficient_from_total_rates (ax GA GB : ℝ) (hax : 0 < ax) (hGA : 0 < GA) (hGB : 0 < GB) :
    ax ^ 2 * (3 * GA / 6 + GB / 6) / 2 = ax ^ 2 * (3 * GA + GB) / 12 := by
  ring

/-- With GB/6 as the rate of each jump to an adjacent layer, the diffusion coefficient along the c axis equals cx²GB/8. -/
theorem axial_diffusion_coefficient_from_total_rate (cx GB : ℝ) (hcx : 0 < cx) (hGB : 0 < GB) :
    3 * cx ^ 2 * (GB / 6) / 4 = cx ^ 2 * GB / 8 := by
  ring

end VacancyDiffusionCoefficientsOfAnHcp
